import Mathlib

/-!
# Input capacitance and the noise factor of a noise-cancelling amplifier

A source of resistance R_S drives a noise-cancelling amplifier: matching transistor M1 (transconductance g_m = 1/R_S) with feedback resistor R = r·R_S, and auxiliary transistors M2, M3 with gain A = g_m2/g_m3. Signals are small, at frequency f. The resistors' thermal noises and the channel noises (density 4kTγ times transconductance) are mutually uncorrelated. The only capacitance, C, shunts the input.

Here uu = πf·R_S·C, and dd is the real gain detuning in A = 1+r+r·dd. M1 contributes γ(4uu²+dd²)/(2+dd)² to the noise factor F.

For dd = 0 and C = C_p+(g_m+g_m2)/(2πf_T), with fixed capacitance C_p and transit frequency f_T, the noise factor is F = 1−γ+(1+(us0+ks·mv)²)(as1+bs1/mv). Here mv = g_m2·R_S, ks = f/(2f_T), us0 = πf·R_S·C_p+ks, as1 = γ+1/r and bs1 = γ(1+1/r)(1+2/r).
-/

open Real

namespace InputCapacitanceAndTheNoiseFactor

/-- For positive uu and dd, the contribution of M1 to the noise factor, divided by γ, equals uu² plus the square of (dd − 2uu²)/(2 + dd), all divided by 1 + uu². -/
theorem m1_noise_contribution_completed_square (uu dd : ℝ) (huu : 0 < uu) (hdd : 0 < dd) :
    (4 * uu ^ 2 + dd ^ 2) / (2 + dd) ^ 2 = (uu ^ 2 + (dd - 2 * uu ^ 2) ^ 2 / (2 + dd) ^ 2) / (1 + uu ^ 2) := by
  field_simp
  ring

/-- For positive uu, the contribution of M1 divided by γ at dd = 0, namely uu², exceeds its value at dd = 2uu², namely uu²/(1 + uu²), by uu⁴/(1 + uu²). -/
theorem m1_noise_reduction_from_retuning (uu : ℝ) (huu : 0 < uu) :
    uu ^ 2 - uu ^ 2 / (1 + uu ^ 2) = uu ^ 4 / (1 + uu ^ 2) := by
  field_simp
  ring

/-- For positive mv, as1, bs1, us0 and ks, mv² times the derivative of F − (1 − γ) with respect to mv, the normalised transconductance of M2, equals the cubic 2·as1·ks²·mv³ + ks·(2·as1·us0 + bs1·ks)·mv² − bs1·(1 + us0²). -/
theorem scaled_noise_factor_derivative_eq_cubic (mv as1 bs1 us0 ks : ℝ) (hmv : 0 < mv) (has1 : 0 < as1) (hbs1 : 0 < bs1) (hus0 : 0 < us0)
    (hks : 0 < ks) :
    mv ^ 2 * deriv (fun mv ↦ (1 + (us0 + ks * mv) ^ 2) * (as1 + bs1 / mv)) mv = 2 * as1 * ks ^ 2 * mv ^ 3 + ks * (2 * as1 * us0 + bs1 * ks) * mv ^ 2 - bs1 * (1 + us0 ^ 2) := by
  have hder : HasDerivAt (fun mv ↦ (1 + (us0 + ks * mv) ^ 2) * (as1 + bs1 / mv)) _ mv :=
    (((((hasDerivAt_id' _).const_mul ks).const_add us0).fun_pow 2).const_add 1).fun_mul (((hasDerivAt_const _ bs1).fun_div (hasDerivAt_id' _) (by positivity)).const_add as1)
  rw [hder.deriv]
  field_simp
  ring

end InputCapacitanceAndTheNoiseFactor
